import Mathlib

/-!
# Line separations in the A₂B proton NMR spectrum of 1,2,3-trichlorobenzene

In an isotropic liquid, the ring protons of 1,2,3-trichlorobenzene form an A₂B system: two equivalent protons (Larmor frequency ν_A) couple with constant J to a third (ν_B). With Δ = ν_A − ν_B and J both positive, r = J/Δ. All frequencies below are in units of Δ.

Pp = √(1 − r + 9r²/4) and Qq = √(1 + r + 9r²/4) are the splittings of the two pairs of mixed levels in the A₂ triplet, with total spin projection +1/2 and −1/2 respectively. Vv = 1 + 3r/2 and Ww = 1 − 3r/2 are abbreviations.

The nine lines are numbered from the B side; x1, …, x9 denote their offsets from ν_B. Line 3, from the A₂ singlet, has offset zero. The closed formulas for the offsets are taken as hypotheses, and the theorems are algebraic identities among these quantities.
-/

open Real

namespace LineSeparationsInTheAB

/-- The gap x5 − x4 between lines 4 and 5 equals Pp − (Qq − Ww)/2. -/
theorem gap_between_lines_4_and_5 (r Pp Qq Ww x4 x5 : ℝ) (hr : 0 < r) (ePp : Pp = √(1 - r + 9 * r ^ 2 / 4))
    (eQq : Qq = √(1 + r + 9 * r ^ 2 / 4)) (eWw : Ww = 1 - 3 * r / 2)
    (ex4 : x4 = 1 / 2 + 3 * r / 4 - Pp / 2) (ex5 : x5 = 1 - (Qq - Pp) / 2) :
    x5 - x4 = Pp - (Qq - Ww) / 2 := by
  subst ex5 ex4 eWw eQq ePp
  ring

/-- The gap x8 − x7 between lines 7 and 8 equals Pp − (Qq + Ww)/2. -/
theorem gap_between_lines_7_and_8 (r Pp Qq Ww x7 x8 : ℝ) (hr : 0 < r) (ePp : Pp = √(1 - r + 9 * r ^ 2 / 4))
    (eQq : Qq = √(1 + r + 9 * r ^ 2 / 4)) (eWw : Ww = 1 - 3 * r / 2)
    (ex7 : x7 = 1 + (Qq - Pp) / 2) (ex8 : x8 = 1 / 2 + 3 * r / 4 + Pp / 2) :
    x8 - x7 = Pp - (Qq + Ww) / 2 := by
  subst ex8 ex7 eWw eQq ePp
  ring

/-- The gap x6 − x5 between lines 5 and 6 equals Qq − (Pp + Vv)/2. -/
theorem gap_between_lines_5_and_6 (r Pp Qq Vv x5 x6 : ℝ) (hr : 0 < r) (ePp : Pp = √(1 - r + 9 * r ^ 2 / 4))
    (eQq : Qq = √(1 + r + 9 * r ^ 2 / 4)) (eVv : Vv = 1 + 3 * r / 2)
    (ex5 : x5 = 1 - (Qq - Pp) / 2) (ex6 : x6 = 1 / 2 - 3 * r / 4 + Qq / 2) :
    x6 - x5 = Qq - (Pp + Vv) / 2 := by
  subst ex6 ex5 eVv eQq ePp
  ring

/-- The gap x2 − x1 between lines 1 and 2 equals (Vv − Pp)/2. -/
theorem gap_between_lines_1_and_2 (r Pp Vv Qq x1 x2 : ℝ) (hr : 0 < r) (ePp : Pp = √(1 - r + 9 * r ^ 2 / 4))
    (eVv : Vv = 1 + 3 * r / 2) (eQq : Qq = √(1 + r + 9 * r ^ 2 / 4))
    (ex1 : x1 = 1 / 2 - 3 * r / 4 - Qq / 2) (ex2 : x2 = 1 - (Pp + Qq) / 2) :
    x2 - x1 = (Vv - Pp) / 2 := by
  subst ex2 ex1 eQq eVv ePp
  ring

/-- The offset x4 of line 4, which is its gap from the singlet line 3 at ν_B, equals (Vv − Pp)/2. -/
theorem gap_between_lines_3_and_4 (r Pp Vv x4 : ℝ) (hr : 0 < r) (ePp : Pp = √(1 - r + 9 * r ^ 2 / 4))
    (eVv : Vv = 1 + 3 * r / 2) (ex4 : x4 = 1 / 2 + 3 * r / 4 - Pp / 2) :
    x4 = (Vv - Pp) / 2 := by
  subst ex4 eVv ePp
  ring

/-- The gap x7 − x6 between lines 6 and 7 equals (Vv − Pp)/2. -/
theorem gap_between_lines_6_and_7 (r Pp Vv Qq x6 x7 : ℝ) (hr : 0 < r) (ePp : Pp = √(1 - r + 9 * r ^ 2 / 4))
    (eVv : Vv = 1 + 3 * r / 2) (eQq : Qq = √(1 + r + 9 * r ^ 2 / 4))
    (ex6 : x6 = 1 / 2 - 3 * r / 4 + Qq / 2) (ex7 : x7 = 1 + (Qq - Pp) / 2) :
    x7 - x6 = (Vv - Pp) / 2 := by
  subst ex7 ex6 eQq eVv ePp
  ring

/-- The gap −x2 between line 2 and the singlet line 3 is the sum of the gap between lines 5 and 6 and the gap between lines 7 and 8. -/
theorem gap_2_3_eq_gap_5_6_add_gap_7_8 (r Pp Qq x2 x5 x6 x7 x8 : ℝ) (hr : 0 < r) (ePp : Pp = √(1 - r + 9 * r ^ 2 / 4))
    (eQq : Qq = √(1 + r + 9 * r ^ 2 / 4)) (ex2 : x2 = 1 - (Pp + Qq) / 2)
    (ex5 : x5 = 1 - (Qq - Pp) / 2) (ex6 : x6 = 1 / 2 - 3 * r / 4 + Qq / 2)
    (ex7 : x7 = 1 + (Qq - Pp) / 2) (ex8 : x8 = 1 / 2 + 3 * r / 4 + Pp / 2) :
    -x2 = x6 - x5 + (x8 - x7) := by
  subst ex8 ex7 ex6 ex5 ex2 eQq ePp
  ring

/-- The gap x9 − x8 between lines 8 and 9 equals the offset of line 6 from ν_B. -/
theorem gap_8_9_eq_offset_of_line_6 (r Qq x6 Pp x8 x9 : ℝ) (hr : 0 < r) (eQq : Qq = √(1 + r + 9 * r ^ 2 / 4))
    (ex6 : x6 = 1 / 2 - 3 * r / 4 + Qq / 2) (ePp : Pp = √(1 - r + 9 * r ^ 2 / 4))
    (ex8 : x8 = 1 / 2 + 3 * r / 4 + Pp / 2) (ex9 : x9 = 1 + (Pp + Qq) / 2) :
    x9 - x8 = x6 := by
  subst ex9 ex8 ePp ex6 eQq
  ring

/-- The separation x4 − x1 of lines 1 and 4 equals 3r/2 + (Qq − Pp)/2. -/
theorem separation_of_lines_1_and_4 (r Pp Qq x1 x4 : ℝ) (hr : 0 < r) (ePp : Pp = √(1 - r + 9 * r ^ 2 / 4))
    (eQq : Qq = √(1 + r + 9 * r ^ 2 / 4)) (ex1 : x1 = 1 / 2 - 3 * r / 4 - Qq / 2)
    (ex4 : x4 = 1 / 2 + 3 * r / 4 - Pp / 2) :
    x4 - x1 = 3 * r / 2 + (Qq - Pp) / 2 := by
  subst ex4 ex1 eQq ePp
  ring

/-- The separation x8 − x6 of lines 6 and 8 equals 3r/2 − (Qq − Pp)/2. -/
theorem separation_of_lines_6_and_8 (r Pp Qq x6 x8 : ℝ) (hr : 0 < r) (ePp : Pp = √(1 - r + 9 * r ^ 2 / 4))
    (eQq : Qq = √(1 + r + 9 * r ^ 2 / 4)) (ex6 : x6 = 1 / 2 - 3 * r / 4 + Qq / 2)
    (ex8 : x8 = 1 / 2 + 3 * r / 4 + Pp / 2) :
    x8 - x6 = 3 * r / 2 - (Qq - Pp) / 2 := by
  subst ex8 ex6 eQq ePp
  ring

end LineSeparationsInTheAB
